import Mathlib

/-!
# Uncrossing valence-bond singlet pairs: the spin structures of cyclobutadiene

The π system of cyclobutadiene is modelled by four orthonormal orbitals, numbered 1 to 4 round a square, with one electron in each. A bond between electrons a and b is the unnormalized singlet pair [ab] = α(a)β(b) − β(a)α(b) = −[ba]. The three pairings are the Kekulé structures A = [12][34] and B = [14][23] and the crossed structure X = [13][24].

In the theorems, u1, u2, u3, u4 are the values α(1), …, α(4) of the spin-up function, and v1, v2, v3, v4 are the values β(1), …, β(4) of the spin-down function, all taken as arbitrary real numbers. The symbols p12, p13, p14, p23, p24, p34 and p42 are the pairs [12], [13], [14], [23], [24], [34] and [42], so p42 is −[24]. The only hypotheses are the definitions of these pairs. The identities concern the spin functions before antisymmetrization and normalization.
-/

open Real

namespace UncrossingValenceBondSingletPairsThe

/-- For electrons 2, 3 and 4, the three products of spin α on one electron with the singlet pair of the other two satisfy α(2)[34] + α(3)[42] = −α(4)[23]. -/
theorem alpha_times_singlet_cyclic_identity (u2 u3 u4 v2 v3 v4 p23 p34 p42 : ℝ) (ep23 : p23 = u2 * v3 - v2 * u3)
    (ep34 : p34 = u3 * v4 - v3 * u4) (ep42 : p42 = u4 * v2 - v4 * u2) :
    u2 * p34 + u3 * p42 = (-u4) * p23 := by
  subst ep42 ep34 ep23
  ring

/-- For electrons 2, 3 and 4, the three products of spin β on one electron with the singlet pair of the other two satisfy β(2)[34] + β(3)[42] = −β(4)[23]. -/
theorem beta_times_singlet_cyclic_identity (u2 u3 u4 v2 v3 v4 p23 p34 p42 : ℝ) (ep23 : p23 = u2 * v3 - v2 * u3)
    (ep34 : p34 = u3 * v4 - v3 * u4) (ep42 : p42 = u4 * v2 - v4 * u2) :
    v2 * p34 + v3 * p42 = (-v4) * p23 := by
  subst ep42 ep34 ep23
  ring

/-- The three singlet pairings of four electrons obey the linear relation [12][34] + [13][42] = −[14][23]. -/
theorem four_electron_singlet_pairings_linear_relation (u1 u2 u3 u4 v1 v2 v3 v4 p12 p13 p14 p23 p34 p42 : ℝ) (ep12 : p12 = u1 * v2 - v1 * u2)
    (ep13 : p13 = u1 * v3 - v1 * u3) (ep14 : p14 = u1 * v4 - v1 * u4)
    (ep23 : p23 = u2 * v3 - v2 * u3) (ep34 : p34 = u3 * v4 - v3 * u4)
    (ep42 : p42 = u4 * v2 - v4 * u2) :
    p12 * p34 + p13 * p42 = (-p14) * p23 := by
  subst ep42 ep34 ep23 ep14 ep13 ep12
  ring

/-- The spin function of the crossed structure is the sum of those of the two Kekulé structures: [13][24] = [12][34] + [14][23], that is, X = A + B. -/
theorem crossed_structure_eq_sum_of_kekule_structures (u1 u2 u3 u4 v1 v2 v3 v4 p12 p13 p14 p23 p24 p34 : ℝ) (ep12 : p12 = u1 * v2 - v1 * u2)
    (ep13 : p13 = u1 * v3 - v1 * u3) (ep14 : p14 = u1 * v4 - v1 * u4)
    (ep23 : p23 = u2 * v3 - v2 * u3) (ep24 : p24 = u2 * v4 - v2 * u4)
    (ep34 : p34 = u3 * v4 - v3 * u4) :
    p13 * p24 = p12 * p34 + p14 * p23 := by
  subst ep34 ep24 ep23 ep14 ep13 ep12
  ring

/-- For three electrons, the spin function with a bond between 1 and 3 and an unpaired α spin on 2 is the sum of the two with a bond between 1 and 2 or between 2 and 3 and spin α on the remaining electron: [13]α(2) = [12]α(3) + α(1)[23]. -/
theorem uncrossing_with_unpaired_alpha_electron (u1 u2 u3 v1 v2 v3 p12 p13 p23 : ℝ) (ep12 : p12 = u1 * v2 - v1 * u2)
    (ep13 : p13 = u1 * v3 - v1 * u3) (ep23 : p23 = u2 * v3 - v2 * u3) :
    p13 * u2 = p12 * u3 + u1 * p23 := by
  subst ep23 ep13 ep12
  ring

end UncrossingValenceBondSingletPairsThe
